import Mathlib

/-!
# Lattice mismatch of a coherent cubic layer in a thin foil

A coherent cubic layer on a deep (001) substrate is cut into a foil with traction-free faces x = ±t/2; z is the growth direction. Linear elasticity is assumed; a11 and a12 are the elastic constants C11 and C12, and nus = a12/(a11 + a12) is the Poisson ratio. To first order in the misfit f, the mismatch along z is f(1 + 2·a12/a11) before thinning and f(1 + nus) in the thin-foil limit.

For finite thickness, with equal elastic constants in layer and substrate, a face load sin kz has the stress function F(u) sin kz, where u = kx and F(u) = Am·cosh(cA·u)·cos(sA·u) + Bm·sinh(cA·u)·sin(sA·u). Here cA = cos th, sA = sin th, and the angle th satisfies cos(2·th) = (C11² − C12²)/(2·C11·C44) − C12/C11, assumed between −1 and 1. On the face x = t/2, u equals q = kt/2, and zero shear traction means F′(q) = 0.
-/

open Real

namespace LatticeMismatchOfACoherentCubic

/-- For positive a11 and a12, the ratio of the thin-foil mismatch factor 1 + nus to the unthinned factor 1 + 2·a12/a11 equals a11/(a11 + a12). -/
theorem thin_foil_to_unthinned_mismatch_ratio (a11 a12 nus : ℝ) (ha11 : 0 < a11) (ha12 : 0 < a12) (enus : nus = a12 / (a11 + a12)) :
    (1 + nus) / (1 + 2 * a12 / a11) = a11 / (a11 + a12) := by
  subst enus
  field_simp
  ring

/-- For positive q and th and the given coefficients Am and Bm, the u-derivatives of the two terms of F cancel at u = q. This is the condition F′(q) = 0 of zero shear traction on the foil face. -/
theorem stress_function_coefficients_give_zero_face_shear (q th cA sA Am Bm : ℝ) (hq : 0 < q) (hth : 0 < th) (ecA : cA = cos th)
    (esA : sA = sin th)
    (eAm : Am = cA * cosh (cA * q) * sin (sA * q) + sA * sinh (cA * q) * cos (sA * q))
    (eBm : Bm = sA * cosh (cA * q) * sin (sA * q) - cA * sinh (cA * q) * cos (sA * q)) :
    Am * deriv (fun u ↦ cosh (cos th * u) * cos (sin th * u)) q = (-Bm) * deriv (fun u ↦ sinh (cos th * u) * sin (sin th * u)) q := by
  subst eBm eAm esA ecA
  have hder1 : HasDerivAt (fun u ↦ cosh (cos th * u) * cos (sin th * u)) _ q :=
    ((hasDerivAt_id' _).const_mul (cos th)).cosh.fun_mul ((hasDerivAt_id' _).const_mul (sin th)).cos
  have hder2 : HasDerivAt (fun u ↦ sinh (cos th * u) * sin (sin th * u)) _ q :=
    ((hasDerivAt_id' _).const_mul (cos th)).sinh.fun_mul ((hasDerivAt_id' _).const_mul (sin th)).sin
  rw [hder1.deriv, hder2.deriv]
  ring

end LatticeMismatchOfACoherentCubic
